import Mathlib

/-!
# Pull-in and release of a capacitive switch on a linear spring

A capacitive switch is modelled as a rigid plate of area A on a linear spring of stiffness ks, facing a dielectric-coated electrode, without fringing fields, trapped charge or adhesion. The voltage Vs is swept slowly. The displacement x runs from 0 to the zero-voltage air gap gs (contact); ds is the dielectric's thickness divided by its relative permittivity; es = ε₀A. The capacitance is C(x) = es/(gs + ds − x), and the potential, source included, is G(x) = ks·x²/2 − C(x)·Vs²/2. Ve2 is the squared voltage balancing the spring at x. For ds < 2·gs, Vp2s and Vr2s are the squared pull-in and release voltages, and rhos is Vr2s/Vp2s. The parameter sg > 0 writes the released plate's landing point as x = gs·sg². Finally, rs = gs/ds, so the capacitance ratio C(gs)/C(0) is 1 + rs.
-/

open Real

namespace PullInAndReleaseOfA

/-- At fixed voltage, the derivative of G with respect to x is C′(x)·(Ve2 − Vs²)/2, where Ve2 = 2·ks·x·(gs + ds − x)²/es. -/
theorem potential_slope_in_terms_of_balancing_voltage (x gs ds ks es Vs Ve2 : ℝ) (hx : 0 < x) (hgs : 0 < gs) (hds : 0 < ds) (hks : 0 < ks)
    (hes : 0 < es) (hVs : 0 < Vs) (hne : gs + ds - x ≠ 0)
    (eVe2 : Ve2 = 2 * ks * x * (gs + ds - x) ^ 2 / es) :
    deriv (fun x ↦ ks * x ^ 2 / 2 - es / (gs + ds - x) * Vs ^ 2 / 2) x = deriv (fun x ↦ es / (gs + ds - x)) x * (Ve2 - Vs ^ 2) / 2 := by
  subst eVe2
  have hder1 : HasDerivAt (fun x ↦ ks * x ^ 2 / 2 - es / (gs + ds - x) * Vs ^ 2 / 2) _ x :=
    ((((hasDerivAt_id' _).fun_pow 2).const_mul ks).div_const 2).fun_sub ((((hasDerivAt_const _ es).fun_div ((hasDerivAt_id' _).const_sub (gs + ds)) hne).mul_const (Vs ^ 2)).div_const 2)
  have hder2 : HasDerivAt (fun x ↦ es / (gs + ds - x)) _ x :=
    (hasDerivAt_const _ es).fun_div ((hasDerivAt_id' _).const_sub (gs + ds)) hne
  rw [hder1.deriv, hder2.deriv]
  field_simp
  ring

/-- The derivative of the squared balancing voltage with respect to x is 2·ks·(gs + ds − x)·(gs + ds − 3·x)/es. -/
theorem derivative_of_squared_balancing_voltage (x gs ds ks es : ℝ) (hx : 0 < x) (hgs : 0 < gs) (hds : 0 < ds) (hks : 0 < ks)
    (hes : 0 < es) :
    deriv (fun x ↦ 2 * ks * x * (gs + ds - x) ^ 2 / es) x = 2 * ks * (gs + ds - x) * (gs + ds - 3 * x) / es := by
  have hder : HasDerivAt (fun x ↦ 2 * ks * x * (gs + ds - x) ^ 2 / es) _ x :=
    (((hasDerivAt_id' _).const_mul (2 * ks)).fun_mul (((hasDerivAt_id' _).const_sub (gs + ds)).fun_pow 2)).div_const es
  rw [hder.deriv]
  ring

/-- At x = (gs + ds)/3, the squared balancing voltage equals Vp2s = 8·ks·(gs + ds)³/(27·es). -/
theorem squared_balancing_voltage_at_pull_in_point (gs ds ks es Vp2s : ℝ) (hgs : 0 < gs) (hds : 0 < ds) (hks : 0 < ks) (hes : 0 < es)
    (eVp2s : Vp2s = 8 * ks * (gs + ds) ^ 3 / (27 * es)) :
    2 * ks * ((gs + ds) / 3) * (gs + ds - (gs + ds) / 3) ^ 2 / es = Vp2s := by
  subst eVp2s
  ring

/-- At contact, x = gs, the squared balancing voltage equals Vr2s = 2·ks·gs·ds²/es. -/
theorem squared_balancing_voltage_at_contact (gs ds ks es Vr2s : ℝ) (hgs : 0 < gs) (hds : 0 < ds) (hks : 0 < ks) (hes : 0 < es)
    (eVr2s : Vr2s = 2 * ks * gs * ds ^ 2 / es) :
    2 * ks * gs * (gs + ds - gs) ^ 2 / es = Vr2s := by
  subst eVr2s
  ring

/-- The squared balancing voltage at contact, divided by its value at x = (gs + ds)/3, is rhos = 27·gs·ds²/(4·(gs + ds)³), which contains neither ks nor es. -/
theorem squared_release_to_pull_in_ratio (gs ds ks es rhos : ℝ) (hgs : 0 < gs) (hds : 0 < ds) (hks : 0 < ks) (hes : 0 < es)
    (hne : 2 * ks * ((gs + ds) / 3) * (gs + ds - (gs + ds) / 3) ^ 2 / es ≠ 0)
    (erhos : rhos = 27 * gs * ds ^ 2 / (4 * (gs + ds) ^ 3)) :
    2 * ks * gs * (gs + ds - gs) ^ 2 / es / (2 * ks * ((gs + ds) / 3) * (gs + ds - (gs + ds) / 3) ^ 2 / es) = rhos := by
  subst erhos
  field_simp
  ring

/-- The expression sg·(gs + ds − gs·sg²) − ds, whose vanishing is the condition that the balancing voltage at x = gs·sg² equals the release voltage, factorises as (1 − sg)·(gs·sg·(1 + sg) − ds). -/
theorem landing_point_equation_factorises (gs ds sg : ℝ) (hgs : 0 < gs) (hds : 0 < ds) (hsg : 0 < sg) :
    sg * (gs + ds - gs * sg ^ 2) - ds = (1 - sg) * (gs * sg * (1 + sg) - ds) := by
  ring

/-- One minus the squared voltage ratio rhos equals (2·gs − ds)²·(gs + 4·ds)/(4·(gs + ds)³). -/
theorem one_minus_squared_voltage_ratio (gs ds rhos : ℝ) (hgs : 0 < gs) (hds : 0 < ds)
    (erhos : rhos = 27 * gs * ds ^ 2 / (4 * (gs + ds) ^ 3)) :
    1 - rhos = (2 * gs - ds) ^ 2 * (gs + 4 * ds) / (4 * (gs + ds) ^ 3) := by
  subst erhos
  field_simp
  ring

/-- At ds = 2·gs, the formula for the squared ratio of release to pull-in voltage gives 1. -/
theorem squared_voltage_ratio_is_one_at_twice_the_gap (gs : ℝ) (hgs : 0 < gs) :
    27 * gs * (2 * gs) ^ 2 / (4 * (gs + 2 * gs) ^ 3) = 1 := by
  field_simp
  ring

/-- At the squared voltage 8·ks·(gs + ds)³/(27·es), the potential G at x = (gs + ds)/3 minus its value at contact is ks·(2·gs − ds)³/(54·ds). -/
theorem potential_drop_at_pull_in (gs ds ks es : ℝ) (hgs : 0 < gs) (hds : 0 < ds) (hks : 0 < ks) (hes : 0 < es)
    (hne : gs + ds - (gs + ds) / 3 ≠ 0) (hne1 : gs + ds - gs ≠ 0) :
    ks * ((gs + ds) / 3) ^ 2 / 2 - es / (gs + ds - (gs + ds) / 3) * (8 * ks * (gs + ds) ^ 3 / (27 * es)) / 2 - (ks * gs ^ 2 / 2 - es / (gs + ds - gs) * (8 * ks * (gs + ds) ^ 3 / (27 * es)) / 2) = ks * (2 * gs - ds) ^ 3 / (54 * ds) := by
  field_simp
  ring

/-- With the landing condition ds = gs·sg·(1 + sg) substituted, the potential G at contact minus its value at x = gs·sg², both at the release voltage, is ks·gs²·(1 − sg)³·(1 + sg)/2. -/
theorem potential_drop_at_release (gs ks es sg : ℝ) (hgs : 0 < gs) (hks : 0 < ks) (hes : 0 < es) (hsg : 0 < sg)
    (hne : gs + gs * sg * (1 + sg) - gs ≠ 0)
    (hne1 : gs + gs * sg * (1 + sg) - gs * sg ^ 2 ≠ 0) :
    ks * gs ^ 2 / 2 - es / (gs + gs * sg * (1 + sg) - gs) * (2 * ks * gs * (gs * sg * (1 + sg)) ^ 2 / es) / 2 - (ks * (gs * sg ^ 2) ^ 2 / 2 - es / (gs + gs * sg * (1 + sg) - gs * sg ^ 2) * (2 * ks * gs * (gs * sg * (1 + sg)) ^ 2 / es) / 2) = ks * gs ^ 2 * (1 - sg) ^ 3 * (1 + sg) / 2 := by
  grind

/-- With ds = gs/rs, the formula for the squared ratio of release to pull-in voltage becomes 27·(r − 1)/(4·r³), where r = 1 + rs is the ratio of the closed capacitance to the capacitance at zero voltage. -/
theorem squared_voltage_ratio_from_capacitance_ratio (gs rs : ℝ) (hgs : 0 < gs) (hrs : 0 < rs) :
    27 * gs * (gs / rs) ^ 2 / (4 * (gs + gs / rs) ^ 3) = 27 * (1 + rs - 1) / (4 * (1 + rs) ^ 3) := by
  field_simp
  ring

end PullInAndReleaseOfA
